import Mathlib

/-!
# Emitter bias and turn-on voltage in a SiC trench MOSFET

In avalanche, holes enter the p-body strip under the n+ source of a SiC trench MOSFET uniformly and leave through a contact at one end. The strip is ohmic, and source and contact are at the same potential, so the body potential is the forward bias of the emitter junction. L is the strip length, y the distance from the trench wall at the far end, s the sheet resistance and j the hole current density into the strip.

Turn-on means that the electron current density J₀₀·exp(−(E_g − qV)/kT) at bias V reaches a chosen value J_c. Here tt is the thermal voltage kT/q, g1 the band gap divided by the elementary charge, E_g/q, and b1 the constant in J₀₀/J_c = b1·tt⁴. This power law holds for parabolic bands with fixed mobilities and sheet resistance; the gap is fixed too.
-/

open Real

namespace EmitterBiasAndTurnOnVoltage

/-- The emitter bias s·j·(L·x − x²/2) at distance x = L − y from the contact equals the bias at the trench wall, s·j·L²/2, times 1 − y²/L². -/
theorem emitter_bias_from_trench_wall (y L s j : ℝ) (hy : 0 < y) (hL : 0 < L) (hs : 0 < s) (hj : 0 < j) :
    s * j * (L * (L - y) - (L - y) ^ 2 / 2) = s * j * L ^ 2 / 2 * (1 - y ^ 2 / L ^ 2) := by
  field_simp
  ring

/-- The derivative of the turn-on voltage g1 − tt·ln(b1·tt⁴) with respect to the thermal voltage tt is −ln(b1·tt⁴) − 4. -/
theorem deriv_turn_on_voltage_wrt_thermal_voltage (g1 b1 tt : ℝ) (hg1 : 0 < g1) (hb1 : 0 < b1) (htt : 0 < tt) :
    deriv (fun tt ↦ g1 - tt * log (b1 * tt ^ 4)) tt = (-log (b1 * tt ^ 4)) - 4 := by
  have hder : HasDerivAt (fun tt ↦ g1 - tt * log (b1 * tt ^ 4)) _ tt :=
    ((hasDerivAt_id' _).fun_mul ((((hasDerivAt_id' _).fun_pow 4).const_mul b1).log (by positivity))).const_sub g1
  rw [hder.deriv]
  field_simp
  ring

end EmitterBiasAndTurnOnVoltage
